import Mathlib

/-!
# Error sensitivities of the σg²–σu² coupling and the correlation energy in minimal-basis H₂

H₂ is modelled with fixed nuclei, a spin-free Coulomb Hamiltonian and one real 1s function per atom, combined into orthonormal orbitals σg and σu. Relative to the Hartree–Fock energy, the configurations σg² and σu² give the matrix ((0, K), (K, D)), with coupling K and diagonal energy difference D.

In the theorems, w is the energy gap between the two ¹Σg⁺ eigenstates and y is the ground-state occupation of σu. Inverting the two-level problem gives the formulas taken here as premises: the coupling K is Kf = w√(y(2 − y))/2, the difference D is Df = w(1 − y), and the correlation energy is Ef = (Df − w)/2. The theorems compute partial derivatives divided by the quantity itself. These are the coefficients that turn a small error in w or y into a first-order relative error of Kf or Ef.
-/

open Real

namespace ErrorSensitivitiesOfTheGU

/-- For positive gap w, positive occupation y and nonzero coupling Kf, the derivative of the coupling with respect to w at fixed y, divided by the coupling, is 1/w. -/
theorem coupling_relative_sensitivity_to_gap (w y Kf : ℝ) (hw : 0 < w) (hy : 0 < y) (hne : Kf ≠ 0) (eKf : Kf = w * √(y * (2 - y)) / 2) :
    deriv (fun w ↦ w * √(y * (2 - y)) / 2) w / Kf = 1 / w := by
  subst eKf
  have hder : HasDerivAt (fun w ↦ w * √(y * (2 - y)) / 2) _ w :=
    ((hasDerivAt_id' _).mul_const (√(y * (2 - y)))).div_const 2
  rw [hder.deriv]
  grind

/-- For positive gap w and positive occupation y, with Kf and y(2 − y) nonzero, the derivative of the coupling Kf with respect to y at fixed w, divided by the coupling, is (1 − y)/(y(2 − y)). -/
theorem coupling_relative_sensitivity_to_occupation (w y Kf : ℝ) (hw : 0 < w) (hy : 0 < y) (hne : Kf ≠ 0) (hne1 : y * (2 - y) ≠ 0)
    (eKf : Kf = w * √(y * (2 - y)) / 2) :
    deriv (fun y ↦ w * √(y * (2 - y)) / 2) y / Kf = (1 - y) / (y * (2 - y)) := by
  subst eKf
  have hder : HasDerivAt (fun y ↦ w * √(y * (2 - y)) / 2) _ y :=
    ((((hasDerivAt_id' _).fun_mul ((hasDerivAt_id' _).const_sub 2)).sqrt hne1).const_mul w).div_const 2
  rw [hder.deriv]
  grind

/-- For positive gap w, positive occupation y and nonzero correlation energy Ef, the derivative of the correlation energy with respect to y at fixed w, divided by the correlation energy, is 1/y. -/
theorem correlation_energy_relative_sensitivity_to_occupation (w y Df Ef : ℝ) (hw : 0 < w) (hy : 0 < y) (hne : Ef ≠ 0) (eDf : Df = w * (1 - y))
    (eEf : Ef = (Df - w) / 2) :
    deriv (fun y ↦ (w * (1 - y) - w) / 2) y / Ef = 1 / y := by
  subst eEf eDf
  have hder : HasDerivAt (fun y ↦ (w * (1 - y) - w) / 2) _ y :=
    ((((hasDerivAt_id' _).const_sub 1).const_mul w).sub_const w).div_const 2
  rw [hder.deriv]
  grind

end ErrorSensitivitiesOfTheGU
